import Mathlib

/-!
# Overlap factor at zero energy in bilayer graphene without its dimer sites

Bilayer graphene is considered in one valley, without a magnetic field and with all site energies equal and set to zero. Only in-plane hopping and the interlayer coupling g > 0 between the dimer sites are kept. The symbol u > 0 is the in-plane velocity times the magnitude of the momentum measured from the valley centre. Eliminating the dimer sites leaves an effective Hamiltonian for the two non-dimer sites that depends on the energy En. Its eigenvalues are u²/(En + g) and u²/(En − g). When the effective Hamiltonian is linearised about En = 0, the energy is multiplied by an overlap factor, which is one minus the derivative with respect to En at En = 0.
-/

open Real

namespace OverlapFactorAtZeroEnergyIn

/-- For the eigenvalue u²/(En + g), one minus its derivative with respect to En at zero energy equals 1 + u²/g². -/
theorem overlap_factor_of_eigenvalue_with_pole_at_neg_g (g u : ℝ) (hg : 0 < g) (hu : 0 < u) (hne : 0 + g ≠ 0) :
    1 - deriv (fun En ↦ u ^ 2 / (En + g)) 0 = 1 + u ^ 2 / g ^ 2 := by
  have hder : HasDerivAt (fun En ↦ u ^ 2 / (En + g)) _ 0 :=
    (hasDerivAt_const _ (u ^ 2)).fun_div ((hasDerivAt_id' _).add_const g) (by positivity)
  rw [hder.deriv]
  ring

/-- For the eigenvalue u²/(En − g), one minus its derivative with respect to En at zero energy equals 1 + u²/g². -/
theorem overlap_factor_of_eigenvalue_with_pole_at_g (g u : ℝ) (hg : 0 < g) (hu : 0 < u) (hne : 0 - g ≠ 0) :
    1 - deriv (fun En ↦ u ^ 2 / (En - g)) 0 = 1 + u ^ 2 / g ^ 2 := by
  have hder : HasDerivAt (fun En ↦ u ^ 2 / (En - g)) _ 0 :=
    (hasDerivAt_const _ (u ^ 2)).fun_div ((hasDerivAt_id' _).sub_const g) (by positivity)
  rw [hder.deriv]
  ring

end OverlapFactorAtZeroEnergyIn
